import Mathlib

/-!
# Reaction orders in a Langmuir–Hinshelwood growth law

Two ideal gases (i = 1, 2) adsorb in equilibrium, without dissociating or interacting, on equivalent sites. Growth proceeds by one step on msite neighbouring sites, of which a1 and a2 hold species 1 and 2. Here b = 1/(k_B T), and p1, p2 are partial pressures. The adsorption constants are Kᵢ = qᵢ·exp(−b·hᵢ), with prefactors q1, q2 and adsorption enthalpies h1, h2 per molecule. Further, y1 = K₁·p1, y2 = K₂·p2 and den = 1 + y1 + y2. The coverages are th1 = y1/den and th2 = y2/den; the vacant fraction is 1/den. The local orders n1, n2 (∂ln R/∂ln pᵢ for growth rate R) are taken as nᵢ = aᵢ − msite·thᵢ.

In the first theorem the adsorption enthalpy is instead ΔH = h1 + cp/b and the entropy ΔS/k_B = s1 − cp·ln b, with constants h1, s1 and cp (heat capacity change over k_B).
-/

open Real

namespace ReactionOrdersInALangmuirHinshelwood

/-- For an adsorption with a constant heat capacity change, the derivative of −b·ΔG with respect to b equals −ΔH = −(h1 + cp/b), where ΔG = ΔH − TΔS. -/
theorem van_t_hoff_with_constant_heat_capacity_change (b h1 s1 cp : ℝ) (hb : 0 < b) :
    deriv (fun b ↦ (-b) * (h1 + cp / b - (s1 - cp * log b) / b)) b = -(h1 + cp / b) := by
  have hder : HasDerivAt (fun b ↦ (-b) * (h1 + cp / b - (s1 - cp * log b) / b)) _ b :=
    (hasDerivAt_id' _).fun_neg.fun_mul ((((hasDerivAt_const _ cp).fun_div (hasDerivAt_id' _) (by positivity)).const_add h1).fun_sub (((((hasDerivAt_id' _).log (by positivity)).const_mul cp).const_sub s1).fun_div (hasDerivAt_id' _) (by positivity)))
  rw [hder.deriv]
  field_simp
  ring

/-- The orders of two reactants add up to a1 + a2 minus msite times the occupied fraction of the surface, 1 − 1/den. -/
theorem sum_of_orders_in_terms_of_total_coverage (b q1 q2 p1 p2 a1 a2 msite h1 h2 y1 y2 den th1 n1 th2 n2 : ℝ) (hb : 0 < b) (hq1 : 0 < q1)
    (hq2 : 0 < q2) (hp1 : 0 < p1) (hp2 : 0 < p2) (ha1 : 0 < a1) (ha2 : 0 < a2)
    (hmsite : 0 < msite) (ey1 : y1 = q1 * exp ((-b) * h1) * p1)
    (ey2 : y2 = q2 * exp ((-b) * h2) * p2) (eden : den = 1 + y1 + y2) (eth1 : th1 = y1 / den)
    (en1 : n1 = a1 - msite * th1) (eth2 : th2 = y2 / den) (en2 : n2 = a2 - msite * th2) :
    n1 + n2 = a1 + a2 - msite * (1 - 1 / den) := by
  subst en2 eth2 en1 eth1 eden ey2 ey1
  field_simp
  ring

/-- At fixed temperature and p2, the derivative of the order of species 1 with respect to ln p1 equals −msite·th1·(1 − th1). -/
theorem order_derivative_in_own_log_pressure (b q1 q2 p1 p2 a1 msite h1 h2 y1 y2 den th1 : ℝ) (hb : 0 < b) (hq1 : 0 < q1)
    (hq2 : 0 < q2) (hp1 : 0 < p1) (hp2 : 0 < p2) (ha1 : 0 < a1) (hmsite : 0 < msite)
    (ey1 : y1 = q1 * exp ((-b) * h1) * p1) (ey2 : y2 = q2 * exp ((-b) * h2) * p2)
    (eden : den = 1 + y1 + y2) (eth1 : th1 = y1 / den) :
    p1 * deriv (fun p1 ↦ a1 - msite * (q1 * exp ((-b) * h1) * p1 / (1 + q1 * exp ((-b) * h1) * p1 + q2 * exp ((-b) * h2) * p2))) p1 = (-msite) * th1 * (1 - th1) := by
  subst eth1 eden ey2 ey1
  have hder : HasDerivAt (fun p1 ↦ a1 - msite * (q1 * exp ((-b) * h1) * p1 / (1 + q1 * exp ((-b) * h1) * p1 + q2 * exp ((-b) * h2) * p2))) _ p1 :=
    ((((hasDerivAt_id' _).const_mul (q1 * exp ((-b) * h1))).fun_div ((((hasDerivAt_id' _).const_mul (q1 * exp ((-b) * h1))).const_add 1).add_const (q2 * exp ((-b) * h2) * p2)) (by positivity)).const_mul msite).const_sub a1
  rw [hder.deriv]
  field_simp

/-- At fixed temperature and p1, the derivative of the order of species 1 with respect to ln p2 equals msite·th1·th2. -/
theorem order_derivative_in_other_log_pressure (b q1 q2 p1 p2 a1 msite h1 h2 y1 y2 den th1 th2 : ℝ) (hb : 0 < b) (hq1 : 0 < q1)
    (hq2 : 0 < q2) (hp1 : 0 < p1) (hp2 : 0 < p2) (ha1 : 0 < a1) (hmsite : 0 < msite)
    (ey1 : y1 = q1 * exp ((-b) * h1) * p1) (ey2 : y2 = q2 * exp ((-b) * h2) * p2)
    (eden : den = 1 + y1 + y2) (eth1 : th1 = y1 / den) (eth2 : th2 = y2 / den) :
    p2 * deriv (fun p2 ↦ a1 - msite * (q1 * exp ((-b) * h1) * p1 / (1 + q1 * exp ((-b) * h1) * p1 + q2 * exp ((-b) * h2) * p2))) p2 = msite * th1 * th2 := by
  subst eth2 eth1 eden ey2 ey1
  have hder : HasDerivAt (fun p2 ↦ a1 - msite * (q1 * exp ((-b) * h1) * p1 / (1 + q1 * exp ((-b) * h1) * p1 + q2 * exp ((-b) * h2) * p2))) _ p2 :=
    (((hasDerivAt_const _ (q1 * exp ((-b) * h1) * p1)).fun_div (((hasDerivAt_id' _).const_mul (q2 * exp ((-b) * h2))).const_add (1 + q1 * exp ((-b) * h1) * p1)) (by positivity)).const_mul msite).const_sub a1
  rw [hder.deriv]
  field_simp
  ring

end ReactionOrdersInALangmuirHinshelwood
